import Mathlib

/-!
# Spin-torque escape of a perpendicular macrospin with angle-dependent efficiency

A uniaxial macrospin without applied field escapes thermally from u = 1 under a destabilising damping-like spin torque from a collinear polariser. Here u is the component of the unit magnetisation along its starting direction, r the current divided by the critical current of the starting state, and dl the zero-current barrier in units of k_BT. The torque efficiency relative to its value at u = 1 is taken as (1 + nu)/(1 + nu·u), where nu is the signed asymmetry, positive for a start parallel to the polariser and negative for an antiparallel start. The stationary distribution is proportional to exp(−Φ), with Φ the effective potential. To first order in nu, the barrier at fixed r differs from dl·(1 − r)² by −dl·nu·r(1 − r)².
-/

open Real

namespace SpinTorqueEscapeOfAPerpendicular

/-- For a parallel start and u > 0, the derivative of −Φ = dl·u² − (2·dl·r(1 + nu)/nu)·log(1 + nu·u) with respect to u, divided by 2·dl, is the net drive u − r(1 + nu)/(1 + nu·u). -/
theorem net_drive_from_effective_potential (u r nu dl : ℝ) (hu : 0 < u) (hr : 0 < r) (hnu : 0 < nu) (hdl : 0 < dl) :
    deriv (fun u ↦ dl * u ^ 2 - 2 * dl * r * (1 + nu) / nu * log (1 + nu * u)) u / (2 * dl) = u - r * (1 + nu) / (1 + nu * u) := by
  have hder : HasDerivAt (fun u ↦ dl * u ^ 2 - 2 * dl * r * (1 + nu) / nu * log (1 + nu * u)) _ u :=
    (((hasDerivAt_id' _).fun_pow 2).const_mul dl).fun_sub (((((hasDerivAt_id' _).const_mul nu).const_add 1).log (by positivity)).const_mul (2 * dl * r * (1 + nu) / nu))
  rw [hder.deriv]
  field_simp
  ring

/-- The derivative of the relative torque efficiency with respect to the asymmetry nu, taken at nu = 0, is 1 − u for u > 0. -/
theorem deriv_relative_efficiency_at_zero_asymmetry (u : ℝ) (hu : 0 < u) (hne : 1 + 0 * u ≠ 0) :
    deriv (fun nu ↦ (1 + nu) / (1 + nu * u)) 0 = 1 - u := by
  have hder : HasDerivAt (fun nu ↦ (1 + nu) / (1 + nu * u)) _ 0 :=
    ((hasDerivAt_id' _).const_add 1).fun_div (((hasDerivAt_id' _).mul_const u).const_add 1) (by positivity)
  rw [hder.deriv]
  ring

/-- The magnitude of the first-order barrier shift per dl·|nu|, r(1 − r)², has the derivative (1 − r)(1 − 3r) with respect to the current ratio r. -/
theorem deriv_scaled_first_order_barrier_shift (r : ℝ) (hr : 0 < r) :
    deriv (fun r ↦ r * (1 - r) ^ 2) r = (1 - r) * (1 - 3 * r) := by
  have hder : HasDerivAt (fun r ↦ r * (1 - r) ^ 2) _ r :=
    (hasDerivAt_id' _).fun_mul (((hasDerivAt_id' _).const_sub 1).fun_pow 2)
  rw [hder.deriv]
  ring

end SpinTorqueEscapeOfAPerpendicular
